import Mathlib

/-!
# Sublattice kinetics and the long-wave correction in dynamic flexoelectricity

A plane transverse acoustic wave runs along x in a linear, lossless, unbounded cubic crystal with one polar mode and no macroscopic field. Two rigid sublattices have masses p1, p2 per cell, charges +zz, −zz and cell volume vv. Their mean displacement is u, and the polarisation P is zz/vv times their relative displacement u₁ − u₂; ud and pd are the time derivatives of u and P.

The kinetic energy density is ½·rr·u̇² + mm·u̇Ṗ + ½·gm·Ṗ², with density rr. The potential energy density is P²/(2χ) + ½·cc·u′² − ff·Pu″ + ½·g1·P′², with static lattice susceptibility χ, shear modulus cc and static flexocoupling coefficient ff. For long waves P = χ·FF·u″, where FF = ff − mm·cc/rr. The leading relative correction to this P, at wavenumber q, is χq² times a correction coefficient.
-/

open Real

namespace SublatticeKineticsAndTheLongWave

/-- The kinetic energy density of the two sublattices is a quadratic form in the mean velocity and the rate of change of the polarisation. Its cross term has the coefficient (p1 − p2)/(2·zz). -/
theorem kinetic_energy_density_in_mean_velocity_and_polarisation_rate (p1 p2 ud pd zz vv : ℝ) (hp1 : 0 < p1) (hp2 : 0 < p2) (hud : 0 < ud) (hpd : 0 < pd)
    (hzz : 0 < zz) (hvv : 0 < vv) :
    p1 * (ud + vv * pd / (2 * zz)) ^ 2 / (2 * vv) + p2 * (ud - vv * pd / (2 * zz)) ^ 2 / (2 * vv) = (p1 + p2) / (2 * vv) * ud ^ 2 + (p1 - p2) / (2 * zz) * ud * pd + (p1 + p2) * vv / (8 * zz ^ 2) * pd ^ 2 := by
  field_simp
  ring

/-- For the two sublattices, the density times the polarisation inertia, minus the square of the kinetic cross coefficient, equals the product of the sublattice masses divided by the square of the sublattice charge. -/
theorem kinetic_determinant_eq_mass_product_div_charge_sq (p1 p2 zz vv : ℝ) (hp1 : 0 < p1) (hp2 : 0 < p2) (hzz : 0 < zz) (hvv : 0 < vv) :
    (p1 + p2) / vv * (p1 + p2) * vv / (4 * zz ^ 2) - ((p1 - p2) / (2 * zz)) ^ 2 = p1 * p2 / zz ^ 2 := by
  field_simp
  ring

/-- The centre-of-mass velocity of the two sublattices equals their mean velocity plus a term proportional to the rate of change of the polarisation. The factor of this term is the kinetic cross coefficient divided by the density. -/
theorem centre_of_mass_velocity_eq_mean_velocity_add_polarisation_term (p1 p2 ud pd zz vv : ℝ) (hp1 : 0 < p1) (hp2 : 0 < p2) (hud : 0 < ud) (hpd : 0 < pd)
    (hzz : 0 < zz) (hvv : 0 < vv) :
    (p1 * (ud + vv * pd / (2 * zz)) + p2 * (ud - vv * pd / (2 * zz))) / (p1 + p2) = ud + (p1 - p2) / (2 * zz) * vv / (p1 + p2) * pd := by
  field_simp
  ring

/-- The correction coefficient, a sum of inertia, back-action and gradient terms, can be written with the static flexocoupling coefficient ff in place of FF. The polarisation inertia gm is then replaced by gm − mm²/rr. -/
theorem correction_coefficient_in_terms_of_static_flexocoupling (rr cc ff mm g1 gm FF : ℝ) (hrr : 0 < rr) (hcc : 0 < cc) (hff : 0 < ff) (hmm : 0 < mm)
    (hg1 : 0 < g1) (hgm : 0 < gm) (eFF : FF = ff - mm * cc / rr) :
    gm * cc / rr + mm * FF / rr - g1 = (gm - mm ^ 2 / rr) * cc / rr + mm * ff / rr - g1 := by
  subst eFF
  ring

end SublatticeKineticsAndTheLongWave
